import Mathlib

/-!
# Electron currents: a rotating cloud and a density wave on a ring

Nonrelativistic electrons have density n and particle current j, linked by continuity, ∂n/∂t = −∇·j; t is time.

In the first theorem, ms is the electron mass and ec the elementary charge. One electron in a real orbital has a static Gaussian density and current n Ω×r, where r is the position vector. This requires the vector potential A = (ms/ec) Ω×r. Take Ω = w·t along z, with angular acceleration w; in Cartesian coordinates x, y, z, A = (ms·w·t/ec)(−y, x, 0).

In the second, x is arc length along a thin ring of radius r, and n and j are integrated over the cross-section. The prescribed density is n = c[1 + k cos(x/r) sin(w·t)], with c the mean electron number per length, k the relative modulation amplitude and w the angular frequency.

All variables in the theorems are positive.
-/

open Real

namespace ElectronCurrentsARotatingCloudAnd

/-- The z component of the curl of A = (ms·w·t/ec)(−y, x, 0) is 2·ms·w·t/ec. That is, the magnetic field along the rotation axis is 2·ms/ec times the angular velocity w·t. -/
theorem magnetic_field_of_rotating_cloud_vector_potential (x y t ms ec w : ℝ) (hx : 0 < x) (hy : 0 < y) (ht : 0 < t) (hms : 0 < ms) (hec : 0 < ec)
    (hw : 0 < w) :
    (deriv (fun x ↦ ms * w * t * x) x - deriv (fun y ↦ (-ms) * w * t * y) y) / ec = 2 * ms * w * t / ec := by
  have hder1 : HasDerivAt (fun x ↦ ms * w * t * x) _ x :=
    (hasDerivAt_id' _).const_mul (ms * w * t)
  have hder2 : HasDerivAt (fun y ↦ (-ms) * w * t * y) _ y :=
    (hasDerivAt_id' _).const_mul ((-ms) * w * t)
  rw [hder1.deriv, hder2.deriv]
  ring

/-- On the ring, the density n = c[1 + k cos(x/r) sin(w·t)] and the longitudinal particle current j = −c·k·w·r sin(x/r) cos(w·t) satisfy the continuity equation ∂n/∂t = −∂j/∂x. -/
theorem ring_density_wave_and_current_satisfy_continuity (x t r k w c : ℝ) (hx : 0 < x) (ht : 0 < t) (hr : 0 < r) (hk : 0 < k) (hw : 0 < w)
    (hc : 0 < c) :
    deriv (fun t ↦ c * (1 + k * cos (x / r) * sin (w * t))) t = -deriv (fun x ↦ (-c) * k * w * r * sin (x / r) * cos (w * t)) x := by
  have hder1 : HasDerivAt (fun t ↦ c * (1 + k * cos (x / r) * sin (w * t))) _ t :=
    ((((hasDerivAt_id' _).const_mul w).sin.const_mul (k * cos (x / r))).const_add 1).const_mul c
  have hder2 : HasDerivAt (fun x ↦ (-c) * k * w * r * sin (x / r) * cos (w * t)) _ x :=
    (((hasDerivAt_id' _).div_const r).sin.const_mul ((-c) * k * w * r)).mul_const (cos (w * t))
  rw [hder1.deriv, hder2.deriv]
  field_simp

end ElectronCurrentsARotatingCloudAnd
